import Mathlib

/-!
# Gap profile and closure height in inhibited trench fill with saturated growth

A long trench of width ww and height HH is filled by cyclic deposition on both walls. An inhibitor sets the saturated growth per cycle on each wall at height x above the floor to gg·(1 − aa·x/HH). Here gg is the saturated growth per cycle at floor level, and aa, with 0 < aa < 1, is its fractional reduction at the mouth. Growth on the floor is omitted, and the cycle count NN is treated as continuous.

The premise is that the walls have grown at the saturated rate in every cycle, which holds only at heights where the precursor supply has never fallen short. The gap between the walls is then ww − 2·NN·gg·(1 − aa·x/HH), called the saturated-growth gap. The scaled cycle count nu is NN divided by ww/(2·gg), the count at which this gap vanishes at the floor.
-/

open Real

namespace GapProfileAndClosureHeightIn

/-- At the closure height (HH/aa)·(1 − ww/(2·gg·NN)), the combined thickness of the two wall films after NN saturated cycles equals the trench width ww, so the saturated-growth gap is zero there. -/
theorem saturated_films_span_width_at_closure_height (ww HH gg NN aa : ℝ) (hww : 0 < ww) (hHH : 0 < HH) (hgg : 0 < gg) (hNN : 0 < NN)
    (haa : 0 < aa) :
    2 * NN * gg * (1 - aa * (HH / aa * (1 - ww / (2 * gg * NN))) / HH) = ww := by
  field_simp
  ring

/-- At the cycle count ww/(2·gg·(1 − aa)), the closure height for saturated growth equals the trench height HH. -/
theorem closure_height_reaches_mouth (ww HH gg aa : ℝ) (hww : 0 < ww) (hHH : 0 < HH) (hgg : 0 < gg) (haa : 0 < aa)
    (hne : 2 * gg * (ww / (2 * gg * (1 - aa))) ≠ 0) (hne1 : 2 * gg * (1 - aa) ≠ 0) :
    HH / aa * (1 - ww / (2 * gg * (ww / (2 * gg * (1 - aa))))) = HH := by
  field_simp
  ring

/-- After nu·ww/(2·gg) cycles, the derivative of the saturated-growth gap with respect to the height x is aa·ww·nu/HH, independent of x. -/
theorem saturated_gap_slope (x nu ww HH gg aa : ℝ) (hx : 0 < x) (hnu : 0 < nu) (hww : 0 < ww) (hHH : 0 < HH)
    (hgg : 0 < gg) (haa : 0 < aa) :
    deriv (fun x ↦ ww - 2 * (nu * ww / (2 * gg)) * gg * (1 - aa * x / HH)) x = aa * ww * nu / HH := by
  have hder : HasDerivAt (fun x ↦ ww - 2 * (nu * ww / (2 * gg)) * gg * (1 - aa * x / HH)) _ x :=
    (((((hasDerivAt_id' _).const_mul aa).div_const HH).const_sub 1).const_mul (2 * (nu * ww / (2 * gg)) * gg)).const_sub ww
  rw [hder.deriv]
  field_simp

end GapProfileAndClosureHeightIn
